import Mathlib

/-!
# Lateral diffusion and contrast transfer in a front-illuminated detector array

Light whose intensity varies laterally as a constant plus a cosine of angular spatial frequency k enters a detector array through a depletion layer of width W. Below it lies a thick, field-free p-type base. The absorption coefficient is a. Electrons created in or reaching the depletion layer are collected at their own lateral position. In the base they diffuse and recombine in a steady state at low injection, with diffusion length L, and their excess density vanishes at the depletion edge. For the modulated part, L is replaced by the shortened length Lₖ, where 1/Lₖ² = 1/L² + k².

In the first theorem, q is the length Lₖ. In the second, q = 1/(1 + a Lₖ), r = 1/(1 + a L), and s = exp(−a W) is the fraction of the entering light that passes through the depletion layer.
-/

open Real

namespace LateralDiffusionAndContrastTransferIn

/-- The contributions of the depletion layer, 1 − exp(−a W), and of the base, exp(−a W) a q/(1 + a q), add up to the response 1 − exp(−a W)/(1 + a q). -/
theorem depletion_add_base_response (a W q : ℝ) (ha : 0 < a) (hW : 0 < W) (hq : 0 < q) :
    1 - exp ((-a) * W) + exp ((-a) * W) * a * q / (1 + a * q) = 1 - exp ((-a) * W) / (1 + a * q) := by
  field_simp
  ring

/-- At fixed q and r, the derivative of the transfer function (1 − q s)/(1 − r s) with respect to the transmitted fraction s is (r − q)/(1 − r s)². -/
theorem deriv_transfer_function_wrt_transmitted_fraction (q r s : ℝ) (hq : 0 < q) (hr : 0 < r) (hs : 0 < s) (hne : 1 - r * s ≠ 0)
    (hne1 : (1 - r * s) ^ 2 ≠ 0) :
    deriv (fun s ↦ (1 - q * s) / (1 - r * s)) s = (r - q) / (1 - r * s) ^ 2 := by
  have hder : HasDerivAt (fun s ↦ (1 - q * s) / (1 - r * s)) _ s :=
    (((hasDerivAt_id' _).const_mul q).const_sub 1).fun_div (((hasDerivAt_id' _).const_mul r).const_sub 1) hne
  rw [hder.deriv]
  ring

end LateralDiffusionAndContrastTransferIn
